import Mathlib

/-!
# Sputter yield of an alloy: identities for the steady state and the relaxation modes

A constant ion flux sputters an alloy. Atoms leave a well-mixed surface layer of constant thickness and density, replenished by bulk material. One ion ejects on average Yᵢxᵢ atoms of component i, with surface fraction xᵢ and constant component yield Yᵢ. With bulk fractions cᵢ and τ the number of ions received per layer atom, dxᵢ/dτ = cᵢΣⱼYⱼxⱼ − Yᵢxᵢ.

The total yield starts at Y_ini = ΣcᵢYᵢ; its steady value is Y_ss = 1/Σ(cᵢ/Yᵢ). Each root λ of f(λ) = Σcᵢ/(Yᵢ − λ) gives a relaxation mode vᵢ = cᵢ/(Yᵢ − λ), decaying as exp(−λτ). The scalar product of modes v and w is ΣYᵢvᵢwᵢ/cᵢ.

In the theorems, p, q and 1 − p − q are the bulk fractions of three components, and y1, y2, y3 their component yields. The symbols lam and nu are positive values of λ, not necessarily roots.
-/

open Real

namespace SputterYieldOfAnAlloyIdentities

/-- For three components, Y_ini/Y_ss − 1 equals the sum of cᵢcⱼ(Yᵢ − Yⱼ)²/(YᵢYⱼ) over the three pairs of components. -/
theorem initial_to_steady_yield_ratio_sub_one_eq_pair_sum (p q y1 y2 y3 : ℝ) (hp : 0 < p) (hq : 0 < q) (hy1 : 0 < y1) (hy2 : 0 < y2) (hy3 : 0 < y3) :
    (p * y1 + q * y2 + (1 - p - q) * y3) * (p / y1 + q / y2 + (1 - p - q) / y3) - 1 = p * q * (y1 - y2) ^ 2 / (y1 * y2) + p * (1 - p - q) * (y1 - y3) ^ 2 / (y1 * y3) + q * (1 - p - q) * (y2 - y3) ^ 2 / (y2 * y3) := by
  field_simp
  ring

/-- For lam ≠ y1, the mode entry v₁ = p/(y1 − lam) satisfies p − y1·v₁ = −lam·v₁. -/
theorem bulk_fraction_sub_yield_mul_mode_entry (p y1 lam : ℝ) (hp : 0 < p) (hy1 : 0 < y1) (hlam : 0 < lam) (hne : y1 - lam ≠ 0) :
    p - y1 * p / (y1 - lam) = (-lam) * p / (y1 - lam) := by
  field_simp
  ring

/-- For distinct lam and nu, both different from y1, the coefficient y1/((y1 − lam)(y1 − nu)) of the bulk fraction in one term of the scalar product of two modes equals the difference quotient of λ/(y1 − λ) between lam and nu. -/
theorem mode_product_term_partial_fractions (y1 lam nu : ℝ) (hy1 : 0 < y1) (hlam : 0 < lam) (hnu : 0 < nu)
    (hne : (y1 - lam) * (y1 - nu) ≠ 0) (hne1 : lam - nu ≠ 0) (hne2 : y1 - lam ≠ 0)
    (hne3 : y1 - nu ≠ 0) :
    y1 / ((y1 - lam) * (y1 - nu)) = (lam / (y1 - lam) - nu / (y1 - nu)) / (lam - nu) := by
  field_simp
  ring

/-- For lam ≠ y1, the term y1·p/(y1 − lam)² in the scalar product of a mode with itself equals the term p/(y1 − lam) of f plus lam times the derivative of that term of f with respect to lam. -/
theorem mode_norm_term_eq_f_term_add_lam_mul_deriv (p y1 lam : ℝ) (hp : 0 < p) (hy1 : 0 < y1) (hlam : 0 < lam) (hne : (y1 - lam) ^ 2 ≠ 0)
    (hne1 : y1 - lam ≠ 0) :
    y1 * p / (y1 - lam) ^ 2 = p / (y1 - lam) + lam * deriv (fun lam ↦ p / (y1 - lam)) lam := by
  have hder : HasDerivAt (fun lam ↦ p / (y1 - lam)) _ lam :=
    (hasDerivAt_const _ p).fun_div ((hasDerivAt_id' _).const_sub y1) hne1
  rw [hder.deriv]
  field_simp
  ring

/-- For three components, the numerator of f(lam) over the common denominator (y1 − lam)(y2 − lam)(y3 − lam) equals the quadratic lam² − (y1 + y2 + y3 − Y_ini)·lam + y1·y2·y3/Y_ss. -/
theorem three_component_mode_numerator_eq_quadratic (p q y1 y2 y3 lam : ℝ) (hp : 0 < p) (hq : 0 < q) (hy1 : 0 < y1) (hy2 : 0 < y2)
    (hy3 : 0 < y3) (hlam : 0 < lam) :
    p * (y2 - lam) * (y3 - lam) + q * (y1 - lam) * (y3 - lam) + (1 - p - q) * (y1 - lam) * (y2 - lam) = lam ^ 2 - (y1 + y2 + y3 - (p * y1 + q * y2 + (1 - p - q) * y3)) * lam + y1 * y2 * y3 * (p / y1 + q / y2 + (1 - p - q) / y3) := by
  field_simp
  ring

end SputterYieldOfAnAlloyIdentities
